import Mathlib

/-!
# Algebraic steps toward the second moment of the later of two Gaussian arrival times

Two arrival times X₁, X₂ are jointly Gaussian with means m1, m2, standard deviations s1, s2 and correlation coefficient r. Their difference has standard deviation th = √(s1² + s2² − 2·r·s1·s2). With b = (m1 − m2)/th, the variable Z = (X₁ − X₂)/th − b is standard normal. The covariances of X₁ and X₂ with Z are a1 = (s1² − r·s1·s2)/th and a2 = (r·s1·s2 − s2²)/th. The residuals X₁ − m1 − a1·Z and X₂ − m2 − a2·Z have variances s1² − a1² and s2² − a2². The theorems are algebraic identities used to compute the second moment of the later arrival M = max(X₁, X₂); φ denotes the standard normal density. They assume th ≠ 0, positive s1, s2 and r, and, where they occur, positive m1 and m2.
-/

open Real

namespace AlgebraicStepsTowardTheSecondMoment

/-- The covariances of the two arrivals with Z differ by the standard deviation of X₁ − X₂: a1 − a2 = th. -/
theorem covariance_difference_eq_std_of_arrival_difference (s1 s2 r th a1 a2 : ℝ) (hs1 : 0 < s1) (hs2 : 0 < s2) (hr : 0 < r) (hne : th ≠ 0)
    (eth : th = √(s1 ^ 2 + s2 ^ 2 - 2 * r * s1 * s2))
    (ea1 : a1 = (s1 ^ 2 - r * s1 * s2) / th) (ea2 : a2 = (r * s1 * s2 - s2 ^ 2) / th) :
    a1 - a2 = th := by
  subst ea2 ea1 eth
  grind

/-- The residual variances of the two arrivals, s1² − a1² and s2² − a2², are equal. -/
theorem residual_variances_equal (s1 s2 r th a1 a2 : ℝ) (hs1 : 0 < s1) (hs2 : 0 < s2) (hr : 0 < r) (hne : th ≠ 0)
    (eth : th = √(s1 ^ 2 + s2 ^ 2 - 2 * r * s1 * s2))
    (ea1 : a1 = (s1 ^ 2 - r * s1 * s2) / th) (ea2 : a2 = (r * s1 * s2 - s2 ^ 2) / th) :
    s1 ^ 2 - a1 ^ 2 = s2 ^ 2 - a2 ^ 2 := by
  subst ea2 ea1 eth
  grind

/-- The residual variance s1² − a1² of the first arrival equals s1²·s2²·(1 − r²)/th². -/
theorem residual_variance_closed_form (s1 s2 r th a1 : ℝ) (hs1 : 0 < s1) (hs2 : 0 < s2) (hr : 0 < r) (hne : th ≠ 0)
    (hne1 : th ^ 2 ≠ 0) (eth : th = √(s1 ^ 2 + s2 ^ 2 - 2 * r * s1 * s2))
    (ea1 : a1 = (s1 ^ 2 - r * s1 * s2) / th) :
    s1 ^ 2 - a1 ^ 2 = s1 ^ 2 * s2 ^ 2 * (1 - r ^ 2) / th ^ 2 := by
  subst ea1 eth
  grind

/-- The expression 2·(m1·a1 − m2·a2) − b·(a1² − a2²), which is the coefficient of φ(b) in the second moment of the later arrival, equals (m1 + m2)·th. -/
theorem second_moment_density_coefficient_eq_sum_of_means_mul_th (m1 m2 s1 s2 r th a1 a2 : ℝ) (hm1 : 0 < m1) (hm2 : 0 < m2) (hs1 : 0 < s1) (hs2 : 0 < s2)
    (hr : 0 < r) (hne : th ≠ 0) (eth : th = √(s1 ^ 2 + s2 ^ 2 - 2 * r * s1 * s2))
    (ea1 : a1 = (s1 ^ 2 - r * s1 * s2) / th) (ea2 : a2 = (r * s1 * s2 - s2 ^ 2) / th) :
    2 * (m1 * a1 - m2 * a2) - (m1 - m2) / th * (a1 ^ 2 - a2 ^ 2) = (m1 + m2) * th := by
  subst ea2 ea1 eth
  grind

end AlgebraicStepsTowardTheSecondMoment
